import Mathlib

/-!
# Voronkov's critical ratio v/G: identities for point defects in a growing crystal

A crystal pulled at speed vs carries self-interstitials and vacancies; z is distance from the melt interface. Premises: steady state, constant diffusivities da, db, Arrhenius equilibrium concentrations with formation energies ea, eb and interface values ca, cb (interstitials first), cb > ca, da·ca > db·cb. Fast recombination fixes the concentration product ps = C_I·C_V at its local equilibrium value. Temperature obeys 1/T = 1/ts + gs·z/ts², with melting temperature ts and interface gradient magnitude gs. With Boltzmann's constant ks and E = (ea+eb)/2, the decay length is ls = ks·ts²/(E·gs).

Define Δ = C_I−C_V and Y = da·C_I−db·C_V; ys is |Y|; c1, c2 are two states' interstitial concentrations. The net flux (interstitial minus vacancy) vanishes at the critical ratio vs/gs, where vs·ls = (da·ca−db·cb)/(cb−ca). In the last theorem, ea means E/ks, z is dimensionless and T = ts/√(1+z).
-/

open Real

namespace VoronkovSCriticalRatioVG

/-- For the profile 1/T = 1/ts + gs·z/ts², the local temperature gradient satisfies −dT/dz = gs·T²/ts². -/
theorem temperature_gradient_of_linear_reciprocal_profile (z ts gs : ℝ) (hz : 0 < z) (hts : 0 < ts) (hgs : 0 < gs) :
    -deriv (fun z ↦ 1 / (1 / ts + gs * z / ts ^ 2)) z = gs * (1 / (1 / ts + gs * z / ts ^ 2)) ^ 2 / ts ^ 2 := by
  have hder : HasDerivAt (fun z ↦ 1 / (1 / ts + gs * z / ts ^ 2)) _ z :=
    (hasDerivAt_const _ 1).fun_div ((((hasDerivAt_id' _).const_mul gs).div_const (ts ^ 2)).const_add (1 / ts)) (by positivity)
  rw [hder.deriv]
  field_simp
  ring

/-- Along this temperature profile, the sum of the two Arrhenius exponents, which is ln(ps/(ca·cb)), has the z-derivative −2/ls, where ls = ks·ts²/(E·gs) and E is the mean formation energy. -/
theorem log_equilibrium_product_has_constant_slope (z ea eb ks ts gs : ℝ) (hz : 0 < z) (hea : 0 < ea) (heb : 0 < eb) (hks : 0 < ks)
    (hts : 0 < ts) (hgs : 0 < gs) :
    deriv (fun z ↦ (-(ea / ks)) * (1 / ts + gs * z / ts ^ 2 - 1 / ts) - eb / ks * (1 / ts + gs * z / ts ^ 2 - 1 / ts)) z = (-2) / (ks * ts ^ 2 / ((ea + eb) / 2 * gs)) := by
  have hder : HasDerivAt (fun z ↦ (-(ea / ks)) * (1 / ts + gs * z / ts ^ 2 - 1 / ts) - eb / ks * (1 / ts + gs * z / ts ^ 2 - 1 / ts)) _ z :=
    ((((((hasDerivAt_id' _).const_mul gs).div_const (ts ^ 2)).const_add (1 / ts)).sub_const (1 / ts)).const_mul (-(ea / ks))).fun_sub ((((((hasDerivAt_id' _).const_mul gs).div_const (ts ^ 2)).const_add (1 / ts)).sub_const (1 / ts)).const_mul (eb / ks))
  rw [hder.deriv]
  field_simp
  ring

/-- For two states with the same concentration product ps, the difference Y₁ − Y₂ equals (c1 − c2)·(da + db·C_V2/c1), where C_V2 = ps/c2 is the vacancy concentration of the second state. -/
theorem weighted_excess_difference_at_equal_product (ps da db c1 c2 : ℝ) (hps : 0 < ps) (hda : 0 < da) (hdb : 0 < db) (hc1 : 0 < c1)
    (hc2 : 0 < c2) :
    da * c1 - db * ps / c1 - (da * c2 - db * ps / c2) = (c1 - c2) * (da + db * (ps / c2) / c1) := by
  field_simp
  ring

/-- For two states with the same concentration product ps, Δ₁ − Δ₂ equals Y₁ − Y₂ divided by the mean of da and db weighted by c1 and ps/c2, respectively. -/
theorem excess_difference_via_weighted_mean_diffusivity (ps da db c1 c2 : ℝ) (hps : 0 < ps) (hda : 0 < da) (hdb : 0 < db) (hc1 : 0 < c1)
    (hc2 : 0 < c2) :
    c1 - ps / c1 - (c2 - ps / c2) = (da * c1 - db * ps / c1 - (da * c2 - db * ps / c2)) / ((da * c1 + db * ps / c2) / (c1 + ps / c2)) := by
  field_simp
  ring

/-- The profiles C_I = ca·exp(−z/ls) and C_V = cb·exp(−z/ls) carry, by convection and diffusion together, the net flux F·exp(−z/ls), where F = (da·ca − db·cb)/ls − vs·(cb − ca). -/
theorem net_flux_of_exponential_reference_profile (z vs ls da db ca cb : ℝ) (hz : 0 < z) (hvs : 0 < vs) (hls : 0 < ls) (hda : 0 < da)
    (hdb : 0 < db) (hca : 0 < ca) (hcb : 0 < cb) :
    vs * (ca - cb) * exp ((-z) / ls) - da * deriv (fun z ↦ ca * exp ((-z) / ls)) z + db * deriv (fun z ↦ cb * exp ((-z) / ls)) z = ((da * ca - db * cb) / ls - vs * (cb - ca)) * exp ((-z) / ls) := by
  have hder1 : HasDerivAt (fun z ↦ ca * exp ((-z) / ls)) _ z :=
    ((hasDerivAt_id' _).fun_neg.div_const ls).exp.const_mul ca
  have hder2 : HasDerivAt (fun z ↦ cb * exp ((-z) / ls)) _ z :=
    ((hasDerivAt_id' _).fun_neg.div_const ls).exp.const_mul cb
  rw [hder1.deriv, hder2.deriv]
  ring

/-- The critical value (da·ca − db·cb)/(cb − ca) of vs·ls and the mean diffusivity (da·ca + db·cb)/(ca + cb) add up to 2·ca·cb·(da − db)/((cb − ca)·(cb + ca)). -/
theorem critical_speed_length_product_plus_mean_diffusivity (da db ca cb : ℝ) (hda : 0 < da) (hdb : 0 < db) (hca : 0 < ca) (hcb : 0 < cb)
    (hne : cb - ca ≠ 0) (hne1 : (cb - ca) * (cb + ca) ≠ 0) :
    (da * ca - db * cb) / (cb - ca) + (da * ca + db * cb) / (ca + cb) = 2 * ca * cb * (da - db) / ((cb - ca) * (cb + ca)) := by
  field_simp
  ring

/-- The factor (da·ca − db·cb)/(cb − ca) of the critical ratio has the logarithmic derivative −db·cb/(da·ca − db·cb) − cb/(cb − ca) with respect to ln cb, at fixed ca and diffusivities. -/
theorem critical_ratio_log_sensitivity_to_vacancy_concentration (da db ca cb : ℝ) (hda : 0 < da) (hdb : 0 < db) (hca : 0 < ca) (hcb : 0 < cb)
    (hne : (da * ca - db * cb) / (cb - ca) ≠ 0) (hne1 : cb - ca ≠ 0)
    (hne2 : da * ca - db * cb ≠ 0) :
    cb * deriv (fun cb ↦ (da * ca - db * cb) / (cb - ca)) cb / ((da * ca - db * cb) / (cb - ca)) = (-db) * cb / (da * ca - db * cb) - cb / (cb - ca) := by
  have hder : HasDerivAt (fun cb ↦ (da * ca - db * cb) / (cb - ca)) _ cb :=
    (((hasDerivAt_id' _).const_mul db).const_sub (da * ca)).fun_div ((hasDerivAt_id' _).sub_const ca) hne1
  rw [hder.deriv]
  grind

/-- The factor (da·ca − db·cb)/(cb − ca) of the critical ratio has the logarithmic derivative db·cb/(da·ca − db·cb) + cb/(cb − ca) with respect to ln ca, at fixed cb and diffusivities. -/
theorem critical_ratio_log_sensitivity_to_interstitial_concentration (da db ca cb : ℝ) (hda : 0 < da) (hdb : 0 < db) (hca : 0 < ca) (hcb : 0 < cb)
    (hne : (da * ca - db * cb) / (cb - ca) ≠ 0) (hne1 : cb - ca ≠ 0)
    (hne2 : da * ca - db * cb ≠ 0) :
    ca * deriv (fun ca ↦ (da * ca - db * cb) / (cb - ca)) ca / ((da * ca - db * cb) / (cb - ca)) = db * cb / (da * ca - db * cb) + cb / (cb - ca) := by
  have hder : HasDerivAt (fun ca ↦ (da * ca - db * cb) / (cb - ca)) _ ca :=
    (((hasDerivAt_id' _).const_mul da).sub_const (db * cb)).fun_div ((hasDerivAt_id' _).const_sub cb) hne1
  rw [hder.deriv]
  grind

/-- For the particular profile T = ts/√(1 + z), the factor φ = exp(−ea·(1/T − 1/ts)) satisfies −dφ/dz = ea·g·φ/T², where g = −dT/dz. Here ea is the mean formation energy divided by Boltzmann's constant. -/
theorem arrhenius_factor_decay_for_inverse_sqrt_temperature (z ea ts : ℝ) (hz : 0 < z) (hea : 0 < ea) (hts : 0 < ts) :
    -deriv (fun z ↦ exp ((-ea) * (√(1 + z) / ts - 1 / ts))) z = ea * (-deriv (fun z ↦ ts / √(1 + z)) z) * exp ((-ea) * (√(1 + z) / ts - 1 / ts)) / (ts / √(1 + z)) ^ 2 := by
  have hder1 : HasDerivAt (fun z ↦ exp ((-ea) * (√(1 + z) / ts - 1 / ts))) _ z :=
    ((((((hasDerivAt_id' _).const_add 1).sqrt (by positivity)).div_const ts).sub_const (1 / ts)).const_mul (-ea)).exp
  have hder2 : HasDerivAt (fun z ↦ ts / √(1 + z)) _ z :=
    (hasDerivAt_const _ ts).fun_div (((hasDerivAt_id' _).const_add 1).sqrt (by positivity)) (by positivity)
  rw [hder1.deriv, hder2.deriv]
  field_simp
  ring

end VoronkovSCriticalRatioVG
